import Mathlib

/-!
# Uncovered fractions of the second and third layers in wedding-cake growth

Identical mounds grow layer upon layer, with no desorption and no buried vacancies. In the theorems, t > 0 is the deposited amount in monolayers. Let θₙ be the covered fraction of layer n, with θ₀ = 1 for the substrate. An atom landing on a terrace below the top joins the ascending step there. Once the next layer has nucleated on it, layer n therefore obeys dθₙ/dt = θₙ₋₁ − θₙ, and its uncovered fraction uₙ = 1 − θₙ obeys duₙ/dt = uₙ₋₁ − uₙ. Successive integration gives, for layers past this nucleation event,

u₁ = b1·exp(−t),
u₂ = exp(−t)·(b2 + b1·t),
u₃ = exp(−t)·(b3 + b2·t + b1·t²/2).

The amplitudes b1, b2, b3 are the integration constants of layers 1, 2, 3, taken to be positive. The theorems check the expressions for u₂ and u₃ by differentiation with respect to t.
-/

open Real

namespace UncoveredFractionsOfTheSecondAnd

/-- The uncovered fraction u₂ = exp(−t)·(b2 + b1·t) of the second layer satisfies du₂/dt = u₁ − u₂, where u₁ = b1·exp(−t) is that of the first layer. -/
theorem second_layer_uncovered_fraction_solves_rate_equation (t b1 b2 : ℝ) (ht : 0 < t) (hb1 : 0 < b1) (hb2 : 0 < b2) :
    deriv (fun t ↦ exp (-t) * (b2 + b1 * t)) t = b1 * exp (-t) - exp (-t) * (b2 + b1 * t) := by
  have hder : HasDerivAt (fun t ↦ exp (-t) * (b2 + b1 * t)) _ t :=
    (hasDerivAt_id' _).fun_neg.exp.fun_mul (((hasDerivAt_id' _).const_mul b1).const_add b2)
  rw [hder.deriv]
  ring

/-- The uncovered fraction u₃ = exp(−t)·(b3 + b2·t + b1·t²/2) of the third layer satisfies du₃/dt = u₂ − u₃, where u₂ = exp(−t)·(b2 + b1·t) is that of the second layer. -/
theorem third_layer_uncovered_fraction_solves_rate_equation (t b1 b2 b3 : ℝ) (ht : 0 < t) (hb1 : 0 < b1) (hb2 : 0 < b2) (hb3 : 0 < b3) :
    deriv (fun t ↦ exp (-t) * (b3 + b2 * t + b1 * t ^ 2 / 2)) t = exp (-t) * (b2 + b1 * t) - exp (-t) * (b3 + b2 * t + b1 * t ^ 2 / 2) := by
  have hder : HasDerivAt (fun t ↦ exp (-t) * (b3 + b2 * t + b1 * t ^ 2 / 2)) _ t :=
    (hasDerivAt_id' _).fun_neg.exp.fun_mul ((((hasDerivAt_id' _).const_mul b2).const_add b3).fun_add ((((hasDerivAt_id' _).fun_pow 2).const_mul b1).div_const 2))
  rw [hder.deriv]
  ring

end UncoveredFractionsOfTheSecondAnd
